import Mathlib

/-!
# Mass flux and Mach number of the vapour in a heat pipe evaporator

Vapour flows steadily, in one dimension and without friction, along a heat pipe evaporator of constant cross-section, starting from rest at the closed end with temperature T₀ and density ρ₀. It is an ideal gas with specific gas constant R and constant heat capacity ratio γ, written gam. Evaporation adds vapour with uniform total enthalpy and no axial momentum.

The symbol ww is the reduced velocity w = u/c∗, where u is the axial velocity and c∗ = √(2γRT₀/(γ + 1)) is the speed of sound in the sonic state. The symbol M2w is the square M² of the local Mach number. The balances of mass, momentum and energy give the reduced mass flux g = G/G∗ = 2w/(1 + w²), where G is the mass flux and G∗ = ρ₀c∗/2, and give M² = 2w²/(γ + 1 − (γ − 1)w²). These two expressions are taken as given.
-/

open Real

namespace MassFluxAndMachNumberOf

/-- For a positive reduced velocity w, the reduced mass flux g = 2w/(1 + w²) satisfies 1 − g = (1 − w)²/(1 + w²). -/
theorem one_sub_reduced_mass_flux_eq (ww : ℝ) (hww : 0 < ww) :
    1 - 2 * ww / (1 + ww ^ 2) = (1 - ww) ^ 2 / (1 + ww ^ 2) := by
  field_simp
  ring

/-- If the squared Mach number is M² = 2w²/(γ + 1 − (γ − 1)w²), with γ and w positive and the denominator nonzero, then 1 − M² = (γ + 1)(1 − w²)/(γ + 1 − (γ − 1)w²). -/
theorem one_sub_mach_number_squared_eq (gam ww M2w : ℝ) (hgam : 0 < gam) (hww : 0 < ww) (hne : gam + 1 - (gam - 1) * ww ^ 2 ≠ 0)
    (eM2w : M2w = 2 * ww ^ 2 / (gam + 1 - (gam - 1) * ww ^ 2)) :
    1 - M2w = (gam + 1) * (1 - ww ^ 2) / (gam + 1 - (gam - 1) * ww ^ 2) := by
  subst eM2w
  grind

end MassFluxAndMachNumberOf
